import Mathlib

/-!
# Mixing energy and chemical potentials of In(x)Ga(1−x)N as a regular solution

In the mixed crystal In(x)Ga(1−x)N, In and Ga occupy the cation sites at random, and x is the fraction of these sites that hold In. Each cation has z neighbouring cations. The energies of a neighbouring In–In, In–Ga and Ga–Ga pair are eAA, eAB and eBB; they depend on neither temperature nor composition. The volume of mixing is zero, and the entropy of mixing is that of the site arrangement alone. The pure crystals InN and GaN, in the same structure and at the same temperature T and pressure, are the reference states.

One phase contains nA moles of InN and nB moles of GaN, so x = nA/(nA + nB). The parameter w is Ω/(RT), where Ω = N_A·z·(eAB − (eAA + eBB)/2), N_A is the Avogadro constant and R the gas constant. The function log is the natural logarithm.
-/

open Real

namespace MixingEnergyAndChemicalPotentialsOf

/-- The pair energy per cation of the random alloy, less that of the separate pure crystals, equals z·x(1−x) times the excess of the In–Ga pair energy over the mean of the In–In and Ga–Ga pair energies. -/
theorem mixing_energy_per_cation_of_random_alloy (x z eAA eAB eBB : ℝ) (hx : 0 < x) (hz : 0 < z) (heAA : 0 < eAA) (heAB : 0 < eAB)
    (heBB : 0 < eBB) :
    z / 2 * (x ^ 2 * eAA + 2 * x * (1 - x) * eAB + (1 - x) ^ 2 * eBB - x * eAA - (1 - x) * eBB) = z * x * (1 - x) * (eAB - (eAA + eBB) / 2) := by
  ring

/-- The derivative of the total Gibbs energy of mixing, divided by RT, with respect to the amount of InN at a fixed amount of GaN is ln x + w(1−x)². This is the chemical potential of InN relative to pure InN, in units of RT. -/
theorem chemical_potential_of_indium_nitride (w nA nB : ℝ) (hw : 0 < w) (hnA : 0 < nA) (hnB : 0 < nB) :
    deriv (fun nA ↦ w * nA * nB / (nA + nB) + nA * log (nA / (nA + nB)) + nB * log (nB / (nA + nB))) nA = log (nA / (nA + nB)) + w * (nB / (nA + nB)) ^ 2 := by
  have hder : HasDerivAt (fun nA ↦ w * nA * nB / (nA + nB) + nA * log (nA / (nA + nB)) + nB * log (nB / (nA + nB))) _ nA :=
    (((((hasDerivAt_id' _).const_mul w).mul_const nB).fun_div ((hasDerivAt_id' _).add_const nB) (by positivity)).fun_add ((hasDerivAt_id' _).fun_mul (((hasDerivAt_id' _).fun_div ((hasDerivAt_id' _).add_const nB) (by positivity)).log (by positivity)))).fun_add ((((hasDerivAt_const _ nB).fun_div ((hasDerivAt_id' _).add_const nB) (by positivity)).log (by positivity)).const_mul nB)
  rw [hder.deriv]
  field_simp
  ring

/-- The derivative of the total Gibbs energy of mixing, divided by RT, with respect to the amount of GaN at a fixed amount of InN is ln(1−x) + wx². This is the chemical potential of GaN relative to pure GaN, in units of RT. -/
theorem chemical_potential_of_gallium_nitride (w nA nB : ℝ) (hw : 0 < w) (hnA : 0 < nA) (hnB : 0 < nB) :
    deriv (fun nB ↦ w * nA * nB / (nA + nB) + nA * log (nA / (nA + nB)) + nB * log (nB / (nA + nB))) nB = log (nB / (nA + nB)) + w * (nA / (nA + nB)) ^ 2 := by
  have hder : HasDerivAt (fun nB ↦ w * nA * nB / (nA + nB) + nA * log (nA / (nA + nB)) + nB * log (nB / (nA + nB))) _ nB :=
    ((((hasDerivAt_id' _).const_mul (w * nA)).fun_div ((hasDerivAt_id' _).const_add nA) (by positivity)).fun_add ((((hasDerivAt_const _ nA).fun_div ((hasDerivAt_id' _).const_add nA) (by positivity)).log (by positivity)).const_mul nA)).fun_add ((hasDerivAt_id' _).fun_mul (((hasDerivAt_id' _).fun_div ((hasDerivAt_id' _).const_add nA) (by positivity)).log (by positivity)))
  rw [hder.deriv]
  field_simp
  ring

end MixingEnergyAndChemicalPotentialsOf
